import Mathlib

/-!
# Sputter ripples with and without sample rotation: growth rates, inferred coefficients and their sensitivities

Under ion sputtering, the surface height h is assumed to obey ∂h/∂t = nx·∂²h/∂x² + ny·∂²h/∂y² − Kk·∇⁴h, with Kk > 0, nx < 0, nx < ny. A ripple of wavenumber q has amplitude growth rate −nu·q² − Kk·q⁴. At rest, nu = nx = −mg for wavevectors along x; over whole half turns of uniform sample rotation, nu is the mean nb = (nx + ny)/2.

The fastest ripple has growth rate ra and wavelength Lw at rest, and growth rate rb under rotation (if nb < 0). Ks and mgs are the values of Kk and mg inferred from ra and Lw. With ss = √(rb/ra), L1s = Lw/√ss is the predicted fastest wavelength under rotation. A growth rate is measured as ln(Ab/Aa)/tt, from initial amplitude Aa, final amplitude Ab and duration tt.
-/

open Real

namespace SputterRipplesWithAndWithoutSample

/-- The growth rate −nu·q² − Kk·q⁴ equals nu²/(4·Kk) minus Kk times the square of q² + nu/(2·Kk). -/
theorem growth_rate_completed_square (q Kk nu : ℝ) (hq : 0 < q) (hKk : 0 < Kk) :
    (-nu) * q ^ 2 - Kk * q ^ 4 = nu ^ 2 / (4 * Kk) - Kk * (q ^ 2 + nu / (2 * Kk)) ^ 2 := by
  field_simp
  ring

/-- The growth rate at rest, mg·q² − Kk·q⁴, has zero derivative with respect to the wavenumber at q = √(mg/(2·Kk)). -/
theorem growth_rate_at_rest_stationary_wavenumber (Kk mg : ℝ) (hKk : 0 < Kk) (hmg : 0 < mg) :
    deriv (fun q ↦ mg * q ^ 2 - Kk * q ^ 4) (√(mg / (2 * Kk))) = 0 := by
  have hder : HasDerivAt (fun q ↦ mg * q ^ 2 - Kk * q ^ 4) _ (√(mg / (2 * Kk))) :=
    (((hasDerivAt_id' _).fun_pow 2).const_mul mg).fun_sub (((hasDerivAt_id' _).fun_pow 4).const_mul Kk)
  rw [hder.deriv]
  grind

/-- With nb the mean of nx and ny, the expression nb²/(4·Kk) for the peak growth rate under rotation equals (nx + ny)²/(16·Kk). -/
theorem rotating_peak_rate_in_terms_of_coefficient_sum (Kk nx ny nb : ℝ) (hKk : 0 < Kk) (enb : nb = (nx + ny) / 2) :
    nb ^ 2 / (4 * Kk) = (nx + ny) ^ 2 / (16 * Kk) := by
  subst enb
  ring

/-- Inserting the inferred coefficients Ks = ra·(Lw/2π)⁴ and mgs = 2·ra·(Lw/2π)² into the peak-rate expression mgs²/(4·Ks) returns the growth rate at rest, ra. -/
theorem inferred_coefficients_reproduce_rest_rate (Lw ra Ks mgs : ℝ) (hLw : 0 < Lw) (hra : 0 < ra) (eKs : Ks = ra * (Lw / (2 * π)) ^ 4)
    (emgs : mgs = 2 * ra * (Lw / (2 * π)) ^ 2) :
    mgs ^ 2 / (4 * Ks) = ra := by
  subst emgs eKs
  field_simp
  ring

/-- For the measured growth rate ln(Ab/Aa)/tt, the squares of its derivatives with respect to ln Aa and ln Ab add up to 2/tt². -/
theorem measured_rate_squared_amplitude_sensitivities_sum (tt Aa Ab : ℝ) (htt : 0 < tt) (hAa : 0 < Aa) (hAb : 0 < Ab) :
    (Aa * deriv (fun Aa ↦ log (Ab / Aa) / tt) Aa) ^ 2 + (Ab * deriv (fun Ab ↦ log (Ab / Aa) / tt) Ab) ^ 2 = 2 / tt ^ 2 := by
  have hder1 : HasDerivAt (fun Aa ↦ log (Ab / Aa) / tt) _ Aa :=
    (((hasDerivAt_const _ Ab).fun_div (hasDerivAt_id' _) (by positivity)).log (by positivity)).div_const tt
  have hder2 : HasDerivAt (fun Ab ↦ log (Ab / Aa) / tt) _ Ab :=
    (((hasDerivAt_id' _).div_const Aa).log (by positivity)).div_const tt
  rw [hder1.deriv, hder2.deriv]
  field_simp
  ring

/-- At fixed wavelength Lw, the inferred fourth-order coefficient Ks has logarithmic derivative ∂ln Ks/∂ln ra = 1 with respect to the growth rate at rest. -/
theorem fourth_order_coefficient_unit_sensitivity_to_rest_rate (Lw ra Ks : ℝ) (hLw : 0 < Lw) (hra : 0 < ra) (eKs : Ks = ra * (Lw / (2 * π)) ^ 4) :
    ra * deriv (fun ra ↦ ra * (Lw / (2 * π)) ^ 4) ra / Ks = 1 := by
  subst eKs
  have hder : HasDerivAt (fun ra ↦ ra * (Lw / (2 * π)) ^ 4) _ ra :=
    (hasDerivAt_id' _).mul_const ((Lw / (2 * π)) ^ 4)
  rw [hder.deriv]
  field_simp

/-- At fixed wavelength Lw, the inferred instability coefficient mgs has logarithmic derivative ∂ln mgs/∂ln ra = 1 with respect to the growth rate at rest. -/
theorem instability_coefficient_unit_sensitivity_to_rest_rate (Lw ra mgs : ℝ) (hLw : 0 < Lw) (hra : 0 < ra) (emgs : mgs = 2 * ra * (Lw / (2 * π)) ^ 2) :
    ra * deriv (fun ra ↦ 2 * ra * (Lw / (2 * π)) ^ 2) ra / mgs = 1 := by
  subst emgs
  have hder : HasDerivAt (fun ra ↦ 2 * ra * (Lw / (2 * π)) ^ 2) _ ra :=
    ((hasDerivAt_id' _).const_mul 2).mul_const ((Lw / (2 * π)) ^ 2)
  rw [hder.deriv]
  field_simp

/-- At fixed growth rates ra and rb, the predicted wavelength under rotation has logarithmic derivative ∂ln L1s/∂ln Lw = 1 with respect to the wavelength at rest. -/
theorem rotating_wavelength_unit_sensitivity_to_rest_wavelength (Lw ra rb ss L1s : ℝ) (hLw : 0 < Lw) (hra : 0 < ra) (hrb : 0 < rb)
    (ess : ss = √(rb / ra)) (eL1s : L1s = Lw / √ss) :
    Lw * deriv (fun Lw ↦ Lw / √(√(rb / ra))) Lw / L1s = 1 := by
  subst eL1s ess
  have hder : HasDerivAt (fun Lw ↦ Lw / √(√(rb / ra))) _ Lw :=
    (hasDerivAt_id' _).div_const (√(√(rb / ra)))
  rw [hder.deriv]
  field_simp

end SputterRipplesWithAndWithoutSample
